import Mathlib

/-!
# Prefactors in the three-body optical theorem and the s-wave breakup cross section

A particle scatters off a bound pair through short-range forces, with ħ = 1 and plane waves normalised to delta functions of momentum. In the theorems, p > 0 is the incident relative momentum and mu > 0 the reduced mass of projectile and pair.

The following are premises. The elastic scattering amplitude is f = −(2π)²·mu·T, with T the elastic transition amplitude. Three-body unitarity gives Im T = −π·S in the forward direction, where S sums and integrates the squared transition amplitudes over all final states of the same energy, breakup included. Dividing the transition rates by the incident flux gives the total cross section (2π)⁴·mu·S/p. In the s-wave model of electron–hydrogen scattering (atomic units, fixed proton, mu = 1), the incident plane wave contributes a factor 1/(√(4π)·p) to the amplitude. The theorems check only the algebra of these prefactors.
-/

open Real

namespace PrefactorsInTheThreeBodyOptical

/-- The product of the optical-theorem factor 4π/p, the factor −(2π)²·mu relating f to T, and the factor −π from unitarity equals the cross-section prefactor (2π)⁴·mu/p. -/
theorem optical_theorem_prefactor_eq_cross_section_prefactor (p mu : ℝ) (hp : 0 < p) (hmu : 0 < mu) :
    4 * π / p * ((-(2 * π) ^ 2) * mu) * (-π) = (2 * π) ^ 4 * mu / p := by
  ring

/-- The cross-section prefactor (2π)⁴/p for unit reduced mass, divided by the factor 4πp² from the s-wave part of the incident plane wave, equals 4π³/p³, the prefactor of the s-wave breakup cross section. -/
theorem s_wave_breakup_prefactor_eq_four_pi_cubed_div_p_cubed (p : ℝ) (hp : 0 < p) :
    (2 * π) ^ 4 / p / (4 * π * p ^ 2) = 4 * π ^ 3 / p ^ 3 := by
  field_simp
  ring

end PrefactorsInTheThreeBodyOptical
